import Mathlib

/-!
# Driven Kerr Oscillator: Mean-Field Stability and Steady-State Weights

A bosonic mode a with Hamiltonian −Ds a†a + (Us/2) a†a†aa + Fs (a + a†), in the frame rotating with the drive and divided by ħ, loses photons at rate gs into a zero-temperature Markovian bath. Ds is the drive frequency minus the mode frequency, Us the Kerr shift per photon pair and Fs the drive amplitude.

In mean field, ⟨a†aa⟩ is replaced by |α|²α with α = ⟨a⟩, and xs = Us|α|². Stationary solutions obey xs((xs − Ds)² + gs²/4) = Us Fs².

In the exact steady state, the mean photon number is half the average of an index J = 0, 1, 2, … with positive weights w(J). Js stands for this index, taken as a positive real number.
-/

open Real

namespace DrivenKerrOscillatorMeanFieldStability

/-- The derivative of the mean-field cubic xs((xs − Ds)² + gs²/4) with respect to xs equals (2xs − Ds)² + gs²/4 − xs², the determinant of the mean-field equations linearised in δα and δα*. -/
theorem deriv_mean_field_cubic_eq_stability_determinant (xs Ds gs : ℝ) (hxs : 0 < xs) (hDs : 0 < Ds) (hgs : 0 < gs) :
    deriv (fun xs ↦ xs * ((xs - Ds) ^ 2 + gs ^ 2 / 4)) xs = (2 * xs - Ds) ^ 2 + gs ^ 2 / 4 - xs ^ 2 := by
  have hder : HasDerivAt (fun xs ↦ xs * ((xs - Ds) ^ 2 + gs ^ 2 / 4)) _ xs :=
    (hasDerivAt_id' _).fun_mul ((((hasDerivAt_id' _).sub_const Ds).fun_pow 2).add_const (gs ^ 2 / 4))
  rw [hder.deriv]
  ring

/-- The expression for the ratio of successive weights w(Js + 1)/w(Js) in terms of the index Js equals Us Fs² / ((y + Us/2)((y − Ds)² + gs²/4)), where y = Us Js/2 is the scaled index. -/
theorem weight_ratio_eq_scaled_index_form (Ds gs Us Fs Js : ℝ) (hDs : 0 < Ds) (hgs : 0 < gs) (hUs : 0 < Us) (hFs : 0 < Fs)
    (hJs : 0 < Js) (hne : Us ^ 2 * (Js + 1) * ((Js - 2 * Ds / Us) ^ 2 + (gs / Us) ^ 2) ≠ 0)
    (hne1 : (Us * Js / 2 + Us / 2) * ((Us * Js / 2 - Ds) ^ 2 + gs ^ 2 / 4) ≠ 0) :
    8 * Fs ^ 2 / (Us ^ 2 * (Js + 1) * ((Js - 2 * Ds / Us) ^ 2 + (gs / Us) ^ 2)) = Us * Fs ^ 2 / ((Us * Js / 2 + Us / 2) * ((Us * Js / 2 - Ds) ^ 2 + gs ^ 2 / 4)) := by
  field_simp
  ring

end DrivenKerrOscillatorMeanFieldStability
